import Mathlib

/-!
# Path delays in a graded carry-select adder

A carry-select adder of nn bits is cut into K blocks, numbered from the least significant end. All inputs are valid at time 0. Each block computes its outputs for both possible carry-ins with ripple chains taking time r per bit. The true incoming carry then selects between them through multiplexers of delay s, independent of block length. Wires add no delay. The path that ripples through block k, of length mₖ, and then passes the multiplexers of blocks k to K has delay mₖ·r + (K − k + 1)·s. The adder delay T is the largest of these path delays. The adder is called graded if each block is s/r bits longer than the one before it; m1 is the length of the first block in bits. In the theorems all quantities, including lengths and counts, are positive real numbers.
-/

open Real

namespace PathDelaysInAGradedCarry

/-- In a two-block adder whose first block has (nn − s/r)/2 bits, the path that ripples through the first block and passes two multiplexers has delay nn·r/2 + 3s/2. -/
theorem two_block_path_delay_through_first_block (r s nn : ℝ) (hr : 0 < r) (hs : 0 < s) (hnn : 0 < nn) :
    (nn - s / r) / 2 * r + 2 * s = nn * r / 2 + 3 * s / 2 := by
  field_simp
  ring

/-- In a two-block adder whose first block has (nn − s/r)/2 bits, the path that ripples through the remaining bits and passes one multiplexer also has delay nn·r/2 + 3s/2. -/
theorem two_block_path_delay_through_second_block (r s nn : ℝ) (hr : 0 < r) (hs : 0 < s) (hnn : 0 < nn) :
    (nn - (nn - s / r) / 2) * r + s = nn * r / 2 + 3 * s / 2 := by
  field_simp
  ring

/-- In a graded adder, where block k has m1 + (k − 1)·s/r bits, the path through block k has delay m1·r + K·s, independent of k. -/
theorem graded_path_delay_independent_of_block (r s m1 k K : ℝ) (hr : 0 < r) (hs : 0 < s) (hm1 : 0 < m1) (hk : 0 < k) (hK : 0 < K) :
    (m1 + (k - 1) * s / r) * r + (K - k + 1) * s = m1 * r + K * s := by
  field_simp
  ring

/-- For the delay T = m1·r + K·s of a graded adder, (T − s/2)² equals (m1·r − s/2)² + 2·K·m1·r·s + K·(K − 1)·s². -/
theorem graded_delay_minus_half_multiplexer_delay_squared (r s m1 K : ℝ) (hr : 0 < r) (hs : 0 < s) (hm1 : 0 < m1) (hK : 0 < K) :
    (m1 * r + K * s - s / 2) ^ 2 = (m1 * r - s / 2) ^ 2 + 2 * K * m1 * r * s + K * (K - 1) * s ^ 2 := by
  ring

end PathDelaysInAGradedCarry
